import Mathlib

/-!
# Energy of mixing and excess chemical potential in a regular solution

Two liquids form a Hildebrand–Scatchard regular solution: volumes are additive, mixing is random with ideal entropy, and the cross cohesive energy density is the geometric mean of the pure ones. The solubility parameters p and q of liquids 1 and 2, in one common unit, are the square roots of their cohesive energy densities. The amounts are n1, n2, the molar volumes v1, v2, the unmixed volumes a = n1·v1, b = n2·v2, and the volume fractions φ₁ = a/(a+b), φ₂ = b/(a+b). Measured from separated molecules, the mixture's energy is U = −(a+b)(p²φ₁² + 2pqφ₁φ₂ + q²φ₂²). The excess Gibbs energy equals the energy of mixing; w stands for (p−q)². When the cohesive energy densities are split into dispersion, polar and hydrogen-bond parts, p1, p2, p3 (liquid 1) and q1, q2, q3 (liquid 2) are the square roots of these parts.
-/

open Real

namespace EnergyOfMixingAndExcessChemical

/-- The energy U of the mixture minus the energy −(p²a + q²b) of the unmixed liquids equals (p − q)²·ab/(a + b). -/
theorem energy_of_mixing_from_solubility_parameter_difference (a b p q : ℝ) (ha : 0 < a) (hb : 0 < b) (hp : 0 < p) (hq : 0 < q) :
    (-(a + b)) * (p ^ 2 * (a / (a + b)) ^ 2 + 2 * p * q * a * b / (a + b) ^ 2 + q ^ 2 * (b / (a + b)) ^ 2) + p ^ 2 * a + q ^ 2 * b = (p - q) ^ 2 * a * b / (a + b) := by
  field_simp
  ring

/-- The derivative of the excess Gibbs energy w·ab/(a + b) with respect to n2 at fixed n1, which is the excess chemical potential of liquid 2, equals v2·w·φ₁². -/
theorem excess_chemical_potential_from_excess_gibbs_energy (n1 n2 v1 v2 w : ℝ) (hn1 : 0 < n1) (hn2 : 0 < n2) (hv1 : 0 < v1) (hv2 : 0 < v2)
    (hw : 0 < w) :
    deriv (fun n2 ↦ w * n1 * v1 * n2 * v2 / (n1 * v1 + n2 * v2)) n2 = v2 * w * (n1 * v1 / (n1 * v1 + n2 * v2)) ^ 2 := by
  have hder : HasDerivAt (fun n2 ↦ w * n1 * v1 * n2 * v2 / (n1 * v1 + n2 * v2)) _ n2 :=
    (((hasDerivAt_id' _).const_mul (w * n1 * v1)).mul_const v2).fun_div (((hasDerivAt_id' _).mul_const v2).const_add (n1 * v1)) (by positivity)
  rw [hder.deriv]
  field_simp
  ring

/-- At infinite dilution of liquid 2 (n2 = 0), the derivative of U with respect to n2 at fixed n1 is the sum of the cavity term v2·p² and the solute–solvent attraction term −2·v2·p·q. -/
theorem partial_molar_energy_at_infinite_dilution_eq_cavity_plus_attraction (p q n1 v1 v2 : ℝ) (hp : 0 < p) (hq : 0 < q) (hn1 : 0 < n1) (hv1 : 0 < v1) (hv2 : 0 < v2)
    (hne : n1 * v1 + 0 * v2 ≠ 0) :
    deriv (fun n2 ↦ (-(p ^ 2 * (n1 * v1) ^ 2 + 2 * p * q * n1 * v1 * n2 * v2 + q ^ 2 * (n2 * v2) ^ 2)) / (n1 * v1 + n2 * v2)) 0 = v2 * p ^ 2 - 2 * v2 * p * q := by
  have hder : HasDerivAt (fun n2 ↦ (-(p ^ 2 * (n1 * v1) ^ 2 + 2 * p * q * n1 * v1 * n2 * v2 + q ^ 2 * (n2 * v2) ^ 2)) / (n1 * v1 + n2 * v2)) _ 0 :=
    (((((hasDerivAt_id' _).const_mul (2 * p * q * n1 * v1)).mul_const v2).const_add (p ^ 2 * (n1 * v1) ^ 2)).fun_add ((((hasDerivAt_id' _).mul_const v2).fun_pow 2).const_mul (q ^ 2))).fun_neg.fun_div (((hasDerivAt_id' _).mul_const v2).const_add (n1 * v1)) (by positivity)
  rw [hder.deriv]
  field_simp
  ring

/-- With the geometric mean taken separately for the dispersion, polar and hydrogen-bond parts, the sum of the two pure cohesive energy densities minus twice the cross density equals the sum of the squared differences of the three partial solubility parameters. -/
theorem three_part_mixing_coefficient_eq_sum_of_squared_differences (p1 p2 p3 q1 q2 q3 : ℝ) (hp1 : 0 < p1) (hp2 : 0 < p2) (hp3 : 0 < p3) (hq1 : 0 < q1)
    (hq2 : 0 < q2) (hq3 : 0 < q3) :
    p1 ^ 2 + p2 ^ 2 + p3 ^ 2 + (q1 ^ 2 + q2 ^ 2 + q3 ^ 2) - 2 * (p1 * q1 + p2 * q2 + p3 * q3) = (p1 - q1) ^ 2 + (p2 - q2) ^ 2 + (p3 - q3) ^ 2 := by
  ring

end EnergyOfMixingAndExcessChemical
